import Mathlib

/-!
# Thermodynamic factor and tracer exchange of an oxide with doubly charged oxygen vacancies

An oxide at fixed temperature has Ns oxygen sites per volume, of which co per volume are filled. The remaining Ns − co are vacancies of charge +2, compensated by 2(Ns − co) conduction electrons per volume that obey Boltzmann statistics. The thermodynamic factor is the derivative of the oxygen chemical potential, divided by k_BT, with respect to ln co, written here as co times the derivative with respect to co.

For tracer exchange, a film of thickness Lf, uniform in depth, is in chemical equilibrium with a gas of constant tracer fraction fg and exchanges through one face. Rs is the number of oxygen atoms that enter the film per area and time, and as many leave. Leaving atoms are a random choice from the film's oxygen, and there is no isotope effect. The film is free of tracer at time t = 0.
-/

open Real

namespace ThermodynamicFactorAndTracerExchangeOf

/-- If the oxygen chemical potential divided by k_BT depends on composition as −3 ln(Ns − co), as for ideal dilute vacancies, the thermodynamic factor is 3co/(Ns − co). -/
theorem thermodynamic_factor_dilute_vacancies (Ns co : ℝ) (hNs : 0 < Ns) (hco : 0 < co) (hne : Ns - co ≠ 0) :
    co * deriv (fun co ↦ (-3) * log (Ns - co)) co = 3 * co / (Ns - co) := by
  have hder : HasDerivAt (fun co ↦ (-3) * log (Ns - co)) _ co :=
    (((hasDerivAt_id' _).const_sub Ns).log hne).const_mul (-3)
  rw [hder.deriv]
  ring

/-- If the oxygen chemical potential divided by k_BT depends on composition as ln co − ln(Ns − co) − 2 ln(2(Ns − co)), as for ideal mixing of oxygen atoms and vacancies on the sites, the thermodynamic factor is 1 + 3co/(Ns − co). -/
theorem thermodynamic_factor_ideal_site_mixing (Ns co : ℝ) (hNs : 0 < Ns) (hco : 0 < co) (hne : Ns - co ≠ 0) :
    co * deriv (fun co ↦ log co - log (Ns - co) - 2 * log (2 * (Ns - co))) co = 1 + 3 * co / (Ns - co) := by
  have hder : HasDerivAt (fun co ↦ log co - log (Ns - co) - 2 * log (2 * (Ns - co))) _ co :=
    (((hasDerivAt_id' _).log (by positivity)).fun_sub (((hasDerivAt_id' _).const_sub Ns).log hne)).fun_sub (((((hasDerivAt_id' _).const_sub Ns).const_mul 2).log (by positivity)).const_mul 2)
  rw [hder.deriv]
  field_simp
  ring

/-- The film tracer fraction fg(1 − exp(−Rs t/(Lf co))) satisfies the tracer balance: the tracer content of the film per area changes at the rate Rs times the difference between the tracer fractions of gas and film. -/
theorem film_tracer_fraction_satisfies_balance (co t fg Lf Rs : ℝ) (hco : 0 < co) (ht : 0 < t) (hfg : 0 < fg) (hLf : 0 < Lf)
    (hRs : 0 < Rs) :
    Lf * co * deriv (fun t ↦ fg * (1 - exp ((-Rs) * t / (Lf * co)))) t = Rs * (fg - fg * (1 - exp ((-Rs) * t / (Lf * co)))) := by
  have hder : HasDerivAt (fun t ↦ fg * (1 - exp ((-Rs) * t / (Lf * co)))) _ t :=
    ((((hasDerivAt_id' _).const_mul (-Rs)).div_const (Lf * co)).exp.const_sub 1).const_mul fg
  rw [hder.deriv]
  field_simp
  ring

end ThermodynamicFactorAndTracerExchangeOf
